import Mathlib

/-!
# Always-stable predictor–corrector: predictor moments, mixing and response

Kolafa's always-stable predictor–corrector for molecular dynamics extrapolates the electronic state x from k earlier steps with coefficients Bₘ, then applies the self-consistent-field map once with mixing ω = k/(2k−1). The map is linearised about its fixed point x* with constant, diagonalisable Jacobian; L is one real eigenvalue, −1<L<1. The theorems treat k as a positive real number.

Define g = 1−ω(1−L), the response factor G = g/(1−g), the moments Mₚ = ΣBₘmᵖ and A = −M₂/2.

The following are taken as given. For prescribed nuclear motion the scheme is stable for −1/(2k−1)<g<1. For k≥2, Mₚ₊₂(k) = k²Mₚ(k) − k(k−1)(2k−1)Mₚ(k−1)/(2k−3), with M₀ = 1. When x* oscillates with phase advance θ per step, the steady relative error x/x*−1 starts at GAθ² for small θ and k≥2, while x*/x = 1+2kG at θ = π.
-/

open Real

namespace AlwaysStablePredictorCorrectorPredictorMoments

/-- With M₀ = 1 for history lengths k and k−1, the recurrence gives the predictor's second moment M₂ = −k/(2k−3). -/
theorem second_moment_from_recurrence (k : ℝ) (hk : 0 < k) (hne : 2 * k - 3 ≠ 0) :
    k ^ 2 - k * (k - 1) * (2 * k - 1) / (2 * k - 3) = (-k) / (2 * k - 3) := by
  grind

/-- With the second moments for history lengths k and k−1 inserted, the recurrence gives M₄ = k(4k−1)/((2k−3)(2k−5)). -/
theorem fourth_moment_from_recurrence (k : ℝ) (hk : 0 < k) (hne : 2 * k - 3 ≠ 0) (hne1 : 2 * k - 5 ≠ 0)
    (hne2 : (2 * k - 3) * (2 * k - 5) ≠ 0) :
    k ^ 2 * ((-k) / (2 * k - 3)) - k * (k - 1) * (2 * k - 1) / (2 * k - 3) * ((-(k - 1)) / (2 * k - 5)) = k * (4 * k - 1) / ((2 * k - 3) * (2 * k - 5)) := by
  grind

/-- For the mixing ω = k/(2k−1), the value 1−2ω that g takes at eigenvalue −1 equals −1/(2k−1), the lower end of the stable interval. -/
theorem mixing_matches_lower_stability_bound (k : ℝ) (hk : 0 < k) (hne : 2 * k - 1 ≠ 0) :
    1 - 2 * k / (2 * k - 1) = (-1) / (2 * k - 1) := by
  field_simp
  ring

/-- For ω = k/(2k−1) and a positive eigenvalue L ≠ 1, the response factor G = g/(1−g) equals (2k−1)/(k(1−L)) − 1. -/
theorem response_factor_closed_form (k L : ℝ) (hk : 0 < k) (hL : 0 < L) (hne : k / (2 * k - 1) * (1 - L) ≠ 0)
    (hne1 : 2 * k - 1 ≠ 0) (hne2 : k * (1 - L) ≠ 0) :
    (1 - k / (2 * k - 1) * (1 - L)) / (k / (2 * k - 1) * (1 - L)) = (2 * k - 1) / (k * (1 - L)) - 1 := by
  grind

/-- The closed form of the response factor G vanishes at the eigenvalue −(k−1)/k. -/
theorem response_factor_zero (k : ℝ) (hk : 0 < k) (hne : k * (1 + (k - 1) / k) ≠ 0) :
    (2 * k - 1) / (k * (1 + (k - 1) / k)) - 1 = 0 := by
  grind

/-- For a positive eigenvalue L ≠ 1, the expression 1+2kG, which is x*/x at a phase advance of π per step, equals (2k−1)(1+L)/(1−L). -/
theorem inverse_response_at_phase_pi (k L : ℝ) (hk : 0 < k) (hL : 0 < L) (hne : k * (1 - L) ≠ 0) (hne1 : 1 - L ≠ 0) :
    1 + 2 * k * ((2 * k - 1) / (k * (1 - L)) - 1) = (2 * k - 1) * (1 + L) / (1 - L) := by
  field_simp
  ring

/-- For a positive eigenvalue L ≠ 1, the error coefficient GA, written as ((2−1/k)/(1−L) − 1)/(2(2−3/k)), takes the value (1+L)/(4(1−L)) when 1/k is replaced by 0. -/
theorem quadratic_error_coefficient_at_zero_inverse_history_length (L : ℝ) (hL : 0 < L) (hne : 1 - L ≠ 0) (hne1 : 4 * (1 - L) ≠ 0) :
    ((2 - 0) / (1 - L) - 1) / (2 * (2 - 3 * 0)) = (1 + L) / (4 * (1 - L)) := by
  field_simp
  ring

end AlwaysStablePredictorCorrectorPredictorMoments
